import Mathlib

/-!
# Lamé band edges for l = 2 and the rigid asymmetric top

The Lamé equation −ψ″ + 6m·sn²(x|m)ψ = λψ (l = 2, primes for d/dx) has five band edges. They give the J = 2 levels 6C+(A−C)λ of a rigid asymmetric top with rotational constants A>B>C and m = (B−C)/(A−C).

In the theorems, mq is the parameter m (the squared modulus) and lam is λ. The lowest edge, lo, is taken as 2(1+m)−2√(1−m+m²), and the highest as 2(1+m)+2√(1−m+m²).

Products of two solutions obey a third-order equation, which has the solution R = r0+r1·u+u², with u = sn²(x|m). The recurrence relations for the coefficients r1 and r0 are premises. The quantity Q = R′²−2RR″+4(6mu−λ)R² is independent of x. Its value at x = 0 is −4·r0·(r1+λ·r0), and its zeros in λ are the band edges.
-/

open Real

namespace LamBandEdgesForLAnd

/-- For m > 0, the expression for the lowest l = 2 band edge at parameter m and the expression for the highest edge at the complementary parameter 1 − m add up to 6, which is l(l + 1). -/
theorem lowest_edge_add_complementary_highest_edge_eq_six (mq lo : ℝ) (hmq : 0 < mq) (elo : lo = 2 * (1 + mq) - 2 * √(1 - mq + mq ^ 2)) :
    lo + (2 * (1 + (1 - mq)) + 2 * √(1 - (1 - mq) + (1 - mq) ^ 2)) = 6 := by
  subst elo
  ring

/-- For m > 0 and λ > 0, the l = 2 recurrence relations give the constant coefficient of R as r0 = (λ − 1 − 4m)(λ − 4 − m)/(9m²). -/
theorem recurrence_constant_coefficient_factorization (mq lam r1 r0 : ℝ) (hmq : 0 < mq) (hlam : 0 < lam)
    (er1 : r1 = 4 * (lam - 4 * (1 + mq)) / (12 * mq))
    (er0 : r0 = (2 * (lam - 1 - mq) * r1 + 6) / (6 * mq)) :
    r0 = (lam - 1 - 4 * mq) * (lam - 4 - mq) / (9 * mq ^ 2) := by
  subst er0 er1
  field_simp
  ring

/-- For m > 0 and λ > 0, with r1 and r0 given by the l = 2 recurrence relations, Q = −4·r0·(r1 + λ·r0) factors as −4(λ − 1 − m)(λ − 1 − 4m)(λ − 4 − m)[λ² − 4(1 + m)λ + 12m]/(81m⁴). -/
theorem band_edge_polynomial_factorization (mq lam r1 r0 : ℝ) (hmq : 0 < mq) (hlam : 0 < lam)
    (er1 : r1 = 4 * (lam - 4 * (1 + mq)) / (12 * mq))
    (er0 : r0 = (2 * (lam - 1 - mq) * r1 + 6) / (6 * mq)) :
    (-4) * r0 * (r1 + lam * r0) = (-4) * (lam - 1 - mq) * (lam - 1 - 4 * mq) * (lam - 4 - mq) * (lam ^ 2 - 4 * (1 + mq) * lam + 12 * mq) / (81 * mq ^ 4) := by
  subst er0 er1
  field_simp
  ring

end LamBandEdgesForLAnd
